import Mathlib

/-!
# Pinned elastic manifolds: checks on the one-loop flow of the disorder correlator

An elastic manifold with 4−ep internal dimensions (ep small, positive) is pinned by Gaussian quenched disorder, in equilibrium at zero temperature. In the one-loop functional renormalisation group, the wave-number cutoff shrinks as exp(−l). R(u) is the rescaled potential correlator at displacement difference u, and Δ = −R″ is the force correlator. While Δ is smooth, its curvature −Δ″(0) is sigl at scale l, starting from s0.

For random-bond disorder with roughness exponent ζ, b = ζ/(ep−2ζ). The fixed-point R, scaled to r(t) with t proportional to u and r″(0) = −1, obeys (1−2b)r + b·t·r′ + r″²/2 + r″ = 0. For t > 0, the coefficients p2 and p3 are defined by 1 + r″ = t + p2·t² + p3·t³ + ….

For disorder of period per, the fixed point is Δ(u) = ep·per²/36 − ep·u(per−u)/6 on 0 ≤ u ≤ per, repeated periodically.
-/

open Real

namespace PinnedElasticManifoldsChecksOnThe

/-- The curvature σ(l) = s0·exp(ep·l)/[1 − (3·s0/ep)(exp(ep·l) − 1)] satisfies the flow equation dσ/dl = ep·σ + 3σ² at every l > 0 where its denominator is nonzero. -/
theorem curvature_solves_flow_equation (l ep s0 sigl : ℝ) (hl : 0 < l) (hep : 0 < ep) (hs0 : 0 < s0)
    (hne : 1 - 3 * s0 / ep * (exp (ep * l) - 1) ≠ 0)
    (esigl : sigl = s0 * exp (ep * l) / (1 - 3 * s0 / ep * (exp (ep * l) - 1))) :
    deriv (fun l ↦ s0 * exp (ep * l) / (1 - 3 * s0 / ep * (exp (ep * l) - 1))) l = ep * sigl + 3 * sigl ^ 2 := by
  subst esigl
  have hder : HasDerivAt (fun l ↦ s0 * exp (ep * l) / (1 - 3 * s0 / ep * (exp (ep * l) - 1))) _ l :=
    (((hasDerivAt_id' _).const_mul ep).exp.const_mul s0).fun_div (((((hasDerivAt_id' _).const_mul ep).exp.sub_const 1).const_mul (3 * s0 / ep)).const_sub 1) hne
  rw [hder.deriv]
  field_simp
  ring

/-- The coefficients p2 = −(1 + b)/6 and p3 = b(1 + b)/72 satisfy p3 = −(1 + 2b)·p2/12 − p2²/2, the recursion step for p3 in the series of the random-bond fixed point. -/
theorem random_bond_coefficients_satisfy_recursion_step (b p2 p3 : ℝ) (hb : 0 < b) (ep2 : p2 = (-(1 + b)) / 6) (ep3 : p3 = b * (1 + b) / 72) :
    p3 = (-(1 + 2 * b)) * p2 / 12 - p2 ^ 2 / 2 := by
  subst ep3 ep2
  ring

/-- For the parabola Δ(u) = ep·per²/36 − ep·u(per − u)/6, which gives the periodic fixed point over one period, the square of the slope at u = 0 equals ep·Δ(0). -/
theorem periodic_fixed_point_cusp_slope_squared (ep per : ℝ) (hep : 0 < ep) (hper : 0 < per) :
    (deriv (fun u ↦ ep * per ^ 2 / 36 - ep * u * (per - u) / 6) 0) ^ 2 = ep * (ep * per ^ 2 / 36 - ep * 0 * (per - 0) / 6) := by
  have hder : HasDerivAt (fun u ↦ ep * per ^ 2 / 36 - ep * u * (per - u) / 6) _ 0 :=
    ((((hasDerivAt_id' _).const_mul ep).fun_mul ((hasDerivAt_id' _).const_sub per)).div_const 6).const_sub (ep * per ^ 2 / 36)
  rw [hder.deriv]
  ring

end PinnedElasticManifoldsChecksOnThe
